import Mathlib

/-!
# Strain sharing in a coherent Ge/SiGe stack with free ends

A coherent, symmetric stack of Ge and SiGe layers has free ends. The layers are linear elastic, share one length and are stressed along it alone, with no outside force. Relaxed Ge is longer than relaxed SiGe by the fraction m. Strains are counted from each material's own relaxed length, tension positive. To first order in m, if x is the SiGe strain, the Ge strain is x − m.

The stiffnesses a (SiGe) and b (Ge) are each Young's modulus times total thickness. The elastic energy per area is a·x²/2 + b·(x − m)²/2; its derivative with respect to x is the net force per width, which must vanish. With the stiffness ratio r = a/b, the Ge strain at force balance is −m·r/(1 + r). Thickening or stiffening the SiGe multiplies r by a factor q. The quantities a, b, m, q and r are positive.
-/

open Real

namespace StrainSharingInACoherentGe

/-- The derivative of the elastic energy per area with respect to the SiGe strain x vanishes at x = m·b/(a + b). -/
theorem elastic_energy_stationary_at_balanced_sige_strain (a b m : ℝ) (ha : 0 < a) (hb : 0 < b) (hm : 0 < m) :
    deriv (fun x ↦ a * x ^ 2 / 2 + b * (x - m) ^ 2 / 2) (m * b / (a + b)) = 0 := by
  have hder : HasDerivAt (fun x ↦ a * x ^ 2 / 2 + b * (x - m) ^ 2 / 2) _ (m * b / (a + b)) :=
    ((((hasDerivAt_id' _).fun_pow 2).const_mul a).div_const 2).fun_add (((((hasDerivAt_id' _).sub_const m).fun_pow 2).const_mul b).div_const 2)
  rw [hder.deriv]
  field_simp
  ring

/-- Multiplying the stiffness ratio r by q multiplies r/(1 + r), the share of the mismatch taken up as Ge compression, by q·(1 + r)/(1 + q·r). -/
theorem ge_strain_factor_when_stiffness_ratio_is_scaled (q r : ℝ) (hq : 0 < q) (hr : 0 < r) :
    q * r / (1 + q * r) / (r / (1 + r)) = q * (1 + r) / (1 + q * r) := by
  field_simp

end StrainSharingInACoherentGe
